import Mathlib

/-!
# Sensitivity of the inferred electron density in a free-electron laser to beam energy and wavelength

A cold, resonant electron beam amplifies light of wavelength λ in a helical undulator of period λᵤ, in the one-dimensional model. In the theorems, gm is the electrons' Lorentz factor γ, l is the dimensionless ratio λ/λᵤ, and log is the natural logarithm. The resonance condition gives the squared undulator parameter as K² = 2·gm²·l − 1. Solving the definition of the Pierce parameter ρ for the electron density gives n ∝ γ³ρ³/K² at fixed λᵤ. With K inferred from resonance, and ρ and λᵤ held fixed, log n therefore equals 3 log gm − log(2·gm²·l − 1) plus a constant. The theorems compute logarithmic derivatives from this expression; these are the coefficients with which small relative errors of γ and λ enter the relative error of n. Both assume gm > 0, l > 0 and 2·gm²·l − 1 ≠ 0.
-/

open Real

namespace SensitivityOfTheInferredElectronDensity

/-- At fixed l, γ times the derivative of 3 log γ − log K² with respect to γ equals 1 − 2/K², where K² = 2γ²l − 1. -/
theorem log_density_sensitivity_to_lorentz_factor (l gm : ℝ) (hl : 0 < l) (hgm : 0 < gm) (hne : 2 * gm ^ 2 * l - 1 ≠ 0) :
    gm * deriv (fun gm ↦ 3 * log gm - log (2 * gm ^ 2 * l - 1)) gm = 1 - 2 / (2 * gm ^ 2 * l - 1) := by
  have hder : HasDerivAt (fun gm ↦ 3 * log gm - log (2 * gm ^ 2 * l - 1)) _ gm :=
    (((hasDerivAt_id' _).log (by positivity)).const_mul 3).fun_sub ((((((hasDerivAt_id' _).fun_pow 2).const_mul 2).mul_const l).sub_const 1).log hne)
  rw [hder.deriv]
  grind

/-- At fixed γ, l times the derivative with respect to l of −log K², the wavelength-dependent term of log n, equals −1 − 1/K², where K² = 2γ²l − 1. -/
theorem log_density_sensitivity_to_wavelength (l gm : ℝ) (hl : 0 < l) (hgm : 0 < gm) (hne : 2 * gm ^ 2 * l - 1 ≠ 0) :
    l * deriv (fun l ↦ -log (2 * gm ^ 2 * l - 1)) l = (-1) - 1 / (2 * gm ^ 2 * l - 1) := by
  have hder : HasDerivAt (fun l ↦ -log (2 * gm ^ 2 * l - 1)) _ l :=
    ((((hasDerivAt_id' _).const_mul (2 * gm ^ 2)).sub_const 1).log hne).fun_neg
  rw [hder.deriv]
  grind

end SensitivityOfTheInferredElectronDensity
